import Mathlib

/-!
# Resistance–capacitance product of parallel wiring lines and the effect of a common width error

Long parallel metal lines have rectangular section, width wq, thickness tq, pitch pq (gap pq − wq) and uniform resistivity rq. They lie in a dielectric of uniform permittivity epq, with conducting planes at distance hq above their top faces and below their bottom faces. Planes and neighbours are at fixed potential, and each face forms a parallel-plate capacitor without fringing. Per unit length, the resistance is r = rq/(wq·tq) and the capacitance is c = 2·epq·wq/hq + 2·epq·tq/(pq − wq). Write y = rc and F = 8·rq·epq/pq².

The width parameter uq = 2·wq/pq − 1 vanishes at equal line and space, and Aq = tq/wq is the aspect ratio. If all lines are wider than listed by d at unchanged pitch, bq = 2d/pq is added to each listed width parameter. In the derivative with respect to bq, two samples have listed width parameters +uq and −uq.
-/

open Real

namespace ResistanceCapacitanceProductOfParallelWiring

/-- The product of resistance and capacitance per unit length equals 2·rq·epq times the sum of a plane term 1/(hq·tq), which does not contain the width, and a neighbour term 1/(wq·(pq − wq)), which does not contain the thickness. -/
theorem rc_product_eq_plane_term_add_neighbour_term (wq tq hq pq rq epq : ℝ) (hwq : 0 < wq) (htq : 0 < tq) (hhq : 0 < hq) (hpq : 0 < pq)
    (hrq : 0 < rq) (hepq : 0 < epq) (hne : pq - wq ≠ 0) (hne1 : wq * (pq - wq) ≠ 0) :
    rq / (wq * tq) * (2 * epq * wq / hq + 2 * epq * tq / (pq - wq)) = 2 * rq * epq * (1 / (hq * tq) + 1 / (wq * (pq - wq))) := by
  field_simp

/-- For the width pq·(1 + uq)/2, with uq > 0 and uq ≠ 1, the product y equals B·(pq/tq) + F/(1 − uq²), where B = 2·rq·epq/(hq·pq). -/
theorem rc_product_in_terms_of_width_parameter (tq hq pq rq epq uq : ℝ) (htq : 0 < tq) (hhq : 0 < hq) (hpq : 0 < pq) (hrq : 0 < rq)
    (hepq : 0 < epq) (huq : 0 < uq) (hne : pq * (1 + uq) / 2 * (pq - pq * (1 + uq) / 2) ≠ 0)
    (hne1 : 1 - uq ^ 2 ≠ 0) :
    2 * rq * epq * (1 / (hq * tq) + 1 / (pq * (1 + uq) / 2 * (pq - pq * (1 + uq) / 2))) = 2 * rq * epq / (hq * pq) * (pq / tq) + 8 * rq * epq / pq ^ 2 / (1 - uq ^ 2) := by
  grind

/-- At equal line and space, where the width is pq/2 and the thickness is Aq·pq/2, the product y equals F·(1 + pq/(2·hq·Aq)). -/
theorem rc_product_at_equal_line_and_space (hq pq rq epq Aq : ℝ) (hhq : 0 < hq) (hpq : 0 < pq) (hrq : 0 < rq) (hepq : 0 < epq)
    (hAq : 0 < Aq) :
    2 * rq * epq * (1 / (hq * (Aq * pq / 2)) + 4 / pq ^ 2) = 8 * rq * epq / pq ^ 2 * (1 + pq / (2 * hq * Aq)) := by
  field_simp
  ring

/-- If the true width is pq·(1 + bq)/2 with bq > 0, the resistivity r·pq·tq/2, inferred from the resistance per unit length r by assuming the width pq/2, equals rq/(1 + bq). -/
theorem apparent_resistivity_under_width_error (tq pq rq bq : ℝ) (htq : 0 < tq) (hpq : 0 < pq) (hrq : 0 < rq) (hbq : 0 < bq) :
    rq / (pq * (1 + bq) / 2 * tq) * pq * tq / 2 = rq / (1 + bq) := by
  field_simp

/-- Let the true width be pq·(1 + bq)/2 with bq > 0 and bq ≠ 1, and let F_app be the thickness-independent part of y and r the resistance per unit length at that width. The permittivity F_app·pq/(4·r·tq), inferred by assuming the width pq/2, equals epq/(1 − bq). -/
theorem apparent_permittivity_under_width_error (tq pq rq epq bq : ℝ) (htq : 0 < tq) (hpq : 0 < pq) (hrq : 0 < rq) (hepq : 0 < epq)
    (hbq : 0 < bq) (hne : pq * (1 + bq) / 2 * (pq - pq * (1 + bq) / 2) ≠ 0)
    (hne1 : 1 - bq ≠ 0) :
    2 * rq * epq / (pq * (1 + bq) / 2 * (pq - pq * (1 + bq) / 2)) * pq / (4 * (rq / (pq * (1 + bq) / 2 * tq)) * tq) = epq / (1 - bq) := by
  grind

/-- The difference in y between a wide and a narrow sample of equal thickness, in units of F, is 1/(1 − (uq + bq)²) − 1/(1 − (uq − bq)²). For uq > 0 and uq ≠ 1, its derivative with respect to bq at bq = 0 is 4·uq/(1 − uq²)². -/
theorem derivative_of_wide_narrow_difference_at_zero_width_error (uq : ℝ) (huq : 0 < uq) (hne : 1 - (uq + 0) ^ 2 ≠ 0) (hne1 : 1 - (uq - 0) ^ 2 ≠ 0)
    (hne2 : (1 - uq ^ 2) ^ 2 ≠ 0) :
    deriv (fun bq ↦ 1 / (1 - (uq + bq) ^ 2) - 1 / (1 - (uq - bq) ^ 2)) 0 = 4 * uq / (1 - uq ^ 2) ^ 2 := by
  have hder : HasDerivAt (fun bq ↦ 1 / (1 - (uq + bq) ^ 2) - 1 / (1 - (uq - bq) ^ 2)) _ 0 :=
    ((hasDerivAt_const _ 1).fun_div ((((hasDerivAt_id' _).const_add uq).fun_pow 2).const_sub 1) (by positivity)).fun_sub ((hasDerivAt_const _ 1).fun_div ((((hasDerivAt_id' _).const_sub uq).fun_pow 2).const_sub 1) (by positivity))
  rw [hder.deriv]
  ring

end ResistanceCapacitanceProductOfParallelWiring
